import Mathlib

/-!
# Short-range exchange beyond the GGA form: pointwise identities for two orbitals

Electrons of one spin occupy two real orbitals g and u, as in minimal-basis H₂, with occupations xg and xu (atomic units). At one point, p1 and p2 are the values of g and u, and d1 and d2 their derivatives along one Cartesian direction; only this gradient component is kept. The spin density is nocc = xg·p1² + xu·p2², dnocc is its derivative along that direction, and tocc = (xg·d1² + xu·d2²)/2 is that direction's contribution to the kinetic energy density. For the interaction erfc(ωs)/s, with s the electron separation and om = ω the inverse range, the exchange energy density through order ω⁻⁴ is taken as a premise: Fmod = −π·nocc²/(2·om²) + π·(dnocc² + 8·nocc·tocc)/(32·om⁴). GGA (generalised gradient approximation) terms depend only on the density and its gradient. The quantities p1, p2, d1, d2, xg, xu and om are assumed positive.
-/

open Real

namespace ShortRangeExchangeBeyondTheGga

/-- For two occupied orbitals and one Cartesian direction, the density times the kinetic energy density, minus one eighth of the squared density derivative, equals xg·xu·(p1·d2 − p2·d1)²/2. -/
theorem lagrange_identity_for_kinetic_energy_density (p1 p2 d1 d2 xg xu dnocc nocc tocc : ℝ) (hp1 : 0 < p1) (hp2 : 0 < p2) (hd1 : 0 < d1)
    (hd2 : 0 < d2) (hxg : 0 < xg) (hxu : 0 < xu)
    (ednocc : dnocc = 2 * xg * p1 * d1 + 2 * xu * p2 * d2)
    (enocc : nocc = xg * p1 ^ 2 + xu * p2 ^ 2)
    (etocc : tocc = (xg * d1 ^ 2 + xu * d2 ^ 2) / 2) :
    nocc * tocc - dnocc ^ 2 / 8 = xg * xu * (p1 * d2 - p2 * d1) ^ 2 / 2 := by
  subst etocc enocc ednocc
  ring

/-- The model exchange energy density is the sum of the local term −π·nocc²/(2·om²), the gradient term π·dnocc²/(16·om⁴) and the remainder π·nocc·D/(4·om⁴), where D = tocc − dnocc²/(8·nocc). -/
theorem exchange_density_splits_into_gga_and_remainder (p1 p2 d1 d2 xg xu om dnocc nocc tocc Fmod : ℝ) (hp1 : 0 < p1) (hp2 : 0 < p2)
    (hd1 : 0 < d1) (hd2 : 0 < d2) (hxg : 0 < xg) (hxu : 0 < xu) (hom : 0 < om)
    (ednocc : dnocc = 2 * xg * p1 * d1 + 2 * xu * p2 * d2)
    (enocc : nocc = xg * p1 ^ 2 + xu * p2 ^ 2)
    (etocc : tocc = (xg * d1 ^ 2 + xu * d2 ^ 2) / 2)
    (eFmod : Fmod = (-π) * nocc ^ 2 / (2 * om ^ 2) + π * (dnocc ^ 2 + 8 * nocc * tocc) / (32 * om ^ 4)) :
    Fmod = (-π) * nocc ^ 2 / (2 * om ^ 2) + π * dnocc ^ 2 / (16 * om ^ 4) + π * nocc * (tocc - dnocc ^ 2 / (8 * nocc)) / (4 * om ^ 4) := by
  subst eFmod etocc enocc ednocc
  field_simp
  ring

/-- At a point and along one direction, the square of p1·d2 − p2·d1 equals the squared derivative of the product gu minus the product of the derivatives of g² and u². -/
theorem squared_wronskian_from_orbital_product_derivatives (p1 p2 d1 d2 : ℝ) (hp1 : 0 < p1) (hp2 : 0 < p2) (hd1 : 0 < d1) (hd2 : 0 < d2) :
    (p1 * d2 - p2 * d1) ^ 2 = (p1 * d2 + p2 * d1) ^ 2 - 2 * p1 * d1 * (2 * p2 * d2) := by
  ring

/-- Subtracting the local and gradient GGA terms from the model exchange energy density leaves xg·xu·π·(p1·d2 − p2·d1)²/(8·om⁴), which is proportional to the product of the two occupations. -/
theorem non_gga_remainder_proportional_to_occupation_product (p1 p2 d1 d2 xg xu om dnocc nocc tocc Fmod : ℝ) (hp1 : 0 < p1) (hp2 : 0 < p2)
    (hd1 : 0 < d1) (hd2 : 0 < d2) (hxg : 0 < xg) (hxu : 0 < xu) (hom : 0 < om)
    (ednocc : dnocc = 2 * xg * p1 * d1 + 2 * xu * p2 * d2)
    (enocc : nocc = xg * p1 ^ 2 + xu * p2 ^ 2)
    (etocc : tocc = (xg * d1 ^ 2 + xu * d2 ^ 2) / 2)
    (eFmod : Fmod = (-π) * nocc ^ 2 / (2 * om ^ 2) + π * (dnocc ^ 2 + 8 * nocc * tocc) / (32 * om ^ 4)) :
    Fmod + π * nocc ^ 2 / (2 * om ^ 2) - π * dnocc ^ 2 / (16 * om ^ 4) = xg * xu * π * (p1 * d2 - p2 * d1) ^ 2 / (8 * om ^ 4) := by
  subst eFmod etocc enocc ednocc
  ring

end ShortRangeExchangeBeyondTheGga
